import Mathlib

/-!
# Thickness dependence of the threshold voltage of a thin silicon sheet

An n-channel transistor has an undoped silicon sheet of thickness t between two identical gates at the same voltage. In the model, the faces are infinitely high walls, the electrons have mass m and obey Boltzmann statistics, their charge is left out of the electrostatics, and only the ground subband is kept. The threshold voltage, at which the electron number per area reaches a fixed value, is then V_c + K/t². Here V_c does not depend on t, K = π²ħ²/(2mq), and q is the elementary charge. The confinement voltage K/t² is the ground subband energy divided by q.

For a nominal thickness t₀, u = (t − t₀)/t₀ is the relative thickness error. In units of K/t₀², the threshold shift from its nominal value is 1/(1 + u)² − 1, and its parabolic approximation is −2u + 3u².
-/

open Real

namespace ThicknessDependenceOfTheThresholdVoltage

/-- For positive t and K, the derivative of the confinement voltage K/t² with respect to the thickness t is −2 times that voltage divided by t. -/
theorem confinement_voltage_slope (t K : ℝ) (ht : 0 < t) (hK : 0 < K) :
    deriv (fun t ↦ K / t ^ 2) t = (-2) * (K / t ^ 2) / t := by
  have hder : HasDerivAt (fun t ↦ K / t ^ 2) _ t :=
    (hasDerivAt_const _ K).fun_div ((hasDerivAt_id' _).fun_pow 2) (by positivity)
  rw [hder.deriv]
  field_simp
  ring

/-- For a sheet thicker than nominal (u > 0), the threshold shift minus its parabolic approximation, in units of K/t₀², equals −u³(4 + 3u)/(1 + u)². -/
theorem threshold_shift_minus_parabola_for_thicker_sheet (u : ℝ) (hu : 0 < u) :
    1 / (1 + u) ^ 2 - 1 - ((-2) * u + 3 * u ^ 2) = (-u ^ 3) * (4 + 3 * u) / (1 + u) ^ 2 := by
  field_simp
  ring

end ThicknessDependenceOfTheThresholdVoltage
